import Mathlib

/-!
# Adsorption and desorption of dibutyl phthalate on a clean silicon wafer

A silicon wafer, initially free of organic molecules, waits before gate oxidation in air containing dibutyl phthalate (DBP) at constant concentration and temperature. In the model, adsorption sites are identical and independent, each holds at most one molecule, and DBP is the only adsorbate. Molecules stick only on empty sites and desorb intact.

Here aa is the adsorption rate per empty site, dd the desorption rate constant, nn the number of sites per unit area, u the number of adsorbed molecules per unit area, and tt the waiting time; all are taken positive. The rate law is du/dtt = aa·(nn − u) − dd·u, and the equilibrium surface density is aa·nn/(aa + dd). The uptake curve is the surface density as a function of time, aa·nn/(aa + dd)·(1 − exp(−(aa + dd)·tt)).
-/

open Real

namespace AdsorptionAndDesorptionOfDibutylPhthalate

/-- The adsorption rate aa·(nn − u) minus the desorption rate dd·u equals aa + dd times the difference between the equilibrium density aa·nn/(aa + dd) and the current density u. -/
theorem net_adsorption_rate_proportional_to_distance_from_equilibrium (aa dd nn u : ℝ) (haa : 0 < aa) (hdd : 0 < dd) (hnn : 0 < nn) (hu : 0 < u) :
    aa * (nn - u) - dd * u = (aa + dd) * (aa * nn / (aa + dd) - u) := by
  field_simp
  ring

/-- At every positive time, the time derivative of the uptake curve equals aa·nn minus aa + dd times the value of the curve, as the rate law requires. -/
theorem uptake_curve_satisfies_rate_law (aa dd tt nn : ℝ) (haa : 0 < aa) (hdd : 0 < dd) (htt : 0 < tt) (hnn : 0 < nn) :
    deriv (fun tt ↦ aa * nn / (aa + dd) * (1 - exp ((-(aa + dd)) * tt))) tt = aa * nn - (aa + dd) * aa * nn / (aa + dd) * (1 - exp ((-(aa + dd)) * tt)) := by
  have hder : HasDerivAt (fun tt ↦ aa * nn / (aa + dd) * (1 - exp ((-(aa + dd)) * tt))) _ tt :=
    (((hasDerivAt_id' _).const_mul (-(aa + dd))).exp.const_sub 1).const_mul (aa * nn / (aa + dd))
  rw [hder.deriv]
  field_simp
  ring

/-- The uptake curve gives zero adsorbed density at time zero. -/
theorem uptake_curve_starts_from_clean_surface (aa dd nn : ℝ) (haa : 0 < aa) (hdd : 0 < dd) (hnn : 0 < nn) :
    aa * nn / (aa + dd) * (1 - exp ((-(aa + dd)) * 0)) = 0 := by
  norm_num

end AdsorptionAndDesorptionOfDibutylPhthalate
